import Mathlib

/-!
# Gaussian isokinetic dynamics of rigid rotors: two-component and model-potential identities

O₂ molecules are classical rigid rotors obeying Gauss's principle of least constraint, with translational kinetic energy held constant and rotational energy free. Here ms is the molecular mass, v1 and v2 are two velocity components, and f1 and f2 are the corresponding forces, so K = ms(v1² + v2²)/2. The multiplier is als = (f1·v1 + f2·v2)/(2K). For accelerations a1, a2, the constraint reads v1·a1 + v2·a2 = 0, and the translational Gauss function is Z = (ms/2)[(a1 − f1/ms)² + (a2 − f2/ms)²]. The step length is dt.

The energy balance uses a model potential U = kk·X²·cos θ with coefficient kk. At time t, the position is X = X0 + v1·t and the axis angle is θ = th + w·t, with initial values X0, th and angular velocity w. All these parameters, velocities, forces and t are taken positive.
-/

open Real

namespace GaussianIsokineticDynamicsOfRigidRotors

/-- For two velocity components, with a1 = f1/ms − als·v1 and a2 = −a1·v1/v2 fixed by the constraint, the translational Gauss function equals als²·K. -/
theorem gauss_function_at_isokinetic_acceleration (ms v1 v2 f1 f2 als : ℝ) (hms : 0 < ms) (hv1 : 0 < v1) (hv2 : 0 < v2) (hf1 : 0 < f1)
    (hf2 : 0 < f2) (eals : als = (f1 * v1 + f2 * v2) / (ms * (v1 ^ 2 + v2 ^ 2))) :
    ms / 2 * (((f1 / ms - als * v1) / v2 * v2 - f1 / ms) ^ 2 + ((-((f1 / ms - als * v1) / v2)) * v1 - f2 / ms) ^ 2) = als ^ 2 * ms * (v1 ^ 2 + v2 ^ 2) / 2 := by
  subst eals
  field_simp
  ring

/-- For the model potential U = kk·X²·cos θ under uniform translation and rotation, dU/dt = −F·v1 − τ·w, with force F = −2·kk·X·cos θ and torque τ = kk·X²·sin θ. -/
theorem model_potential_rate_eq_neg_force_and_torque_power (v1 th w t kk X0 : ℝ) (hv1 : 0 < v1) (hth : 0 < th) (hw : 0 < w) (ht : 0 < t)
    (hkk : 0 < kk) (hX0 : 0 < X0) :
    deriv (fun t ↦ kk * (X0 + v1 * t) ^ 2 * cos (th + w * t)) t = (-((-2) * kk * (X0 + v1 * t) * cos (th + w * t))) * v1 - kk * (X0 + v1 * t) ^ 2 * sin (th + w * t) * w := by
  have hder : HasDerivAt (fun t ↦ kk * (X0 + v1 * t) ^ 2 * cos (th + w * t)) _ t :=
    (((((hasDerivAt_id' _).const_mul v1).const_add X0).fun_pow 2).const_mul kk).fun_mul (((hasDerivAt_id' _).const_mul w).const_add th).cos
  rw [hder.deriv]
  ring

/-- Advance both momentum components by dt times their forces, then rescale them by a common factor to restore K. The derivative of the first new component with respect to dt, at dt = 0, is the isokinetic rate f1 − als·ms·v1. -/
theorem rescaled_momentum_derivative_eq_isokinetic_rate (ms v1 v2 f1 f2 als : ℝ) (hms : 0 < ms) (hv1 : 0 < v1) (hv2 : 0 < v2) (hf1 : 0 < f1)
    (hf2 : 0 < f2) (hne : (v1 + 0 * f1 / ms) ^ 2 + (v2 + 0 * f2 / ms) ^ 2 ≠ 0)
    (eals : als = (f1 * v1 + f2 * v2) / (ms * (v1 ^ 2 + v2 ^ 2))) :
    deriv (fun dt ↦ √((v1 ^ 2 + v2 ^ 2) / ((v1 + dt * f1 / ms) ^ 2 + (v2 + dt * f2 / ms) ^ 2)) * (ms * v1 + dt * f1)) 0 = f1 - als * ms * v1 := by
  subst eals
  have hder : HasDerivAt (fun dt ↦ √((v1 ^ 2 + v2 ^ 2) / ((v1 + dt * f1 / ms) ^ 2 + (v2 + dt * f2 / ms) ^ 2)) * (ms * v1 + dt * f1)) _ 0 :=
    (((hasDerivAt_const _ (v1 ^ 2 + v2 ^ 2)).fun_div ((((((hasDerivAt_id' _).mul_const f1).div_const ms).const_add v1).fun_pow 2).fun_add (((((hasDerivAt_id' _).mul_const f2).div_const ms).const_add v2).fun_pow 2)) (by positivity)).sqrt (by positivity)).fun_mul (((hasDerivAt_id' _).mul_const f1).const_add (ms * v1))
  rw [hder.deriv]
  grind

end GaussianIsokineticDynamicsOfRigidRotors
